import Mathlib

/-!
# Force-field modulation of cosmic rays: kinematics and the first-order modulation factor

Cosmic-ray nuclei diffuse into the solar wind. The force-field model assumes quasi-steady spherical transport, no net streaming, diffusion proportional to speed times rigidity, and a prescribed outer spectrum. A nucleus has mass number Aa, rest energy per nucleon ma and kinetic energy per nucleon Ta. Further, pa is its momentum per nucleon times c, and Ea = √(pa² + ma²) is its total energy per nucleon. Fa is the shift in energy per nucleon between the observer and the outer boundary: charge times modulation potential, divided by Aa.

For an outer intensity proportional to rigidity to the power −ga, the model gives the modulation factor (local over outer intensity at equal energy) as M = K^((ga + 2)/2), where K = Ta(Ta + 2ma)/((Ta + Fa)(Ta + Fa + 2ma)). This form is taken as given; the theorems are algebra and calculus steps.
-/

open Real

namespace ForceFieldModulationOfCosmicRays

/-- The squared total energy of the nucleus minus its squared rest energy, which is the square of its momentum times c, equals Aa²·Ta(Ta + 2ma). -/
theorem momentum_squared_in_terms_of_kinetic_energy (ma Aa Ta : ℝ) (hma : 0 < ma) (hAa : 0 < Aa) (hTa : 0 < Ta) :
    (Aa * (Ta + ma)) ^ 2 - (Aa * ma) ^ 2 = Aa ^ 2 * Ta * (Ta + 2 * ma) := by
  ring

/-- The derivative of the energy Ea = √(pa² + ma²) with respect to pa equals pa/Ea, the speed in units of c. -/
theorem deriv_energy_eq_momentum_div_energy (pa ma Ea : ℝ) (hpa : 0 < pa) (hma : 0 < ma) (eEa : Ea = √(pa ^ 2 + ma ^ 2)) :
    deriv (fun pa ↦ √(pa ^ 2 + ma ^ 2)) pa = pa / Ea := by
  subst eEa
  have hder : HasDerivAt (fun pa ↦ √(pa ^ 2 + ma ^ 2)) _ pa :=
    (((hasDerivAt_id' _).fun_pow 2).add_const (ma ^ 2)).sqrt (by positivity)
  rw [hder.deriv]
  ring

/-- For positive ma, Ta and ga, the derivative of ln M = ((ga + 2)/2)·ln K with respect to the energy shift Fa, at Fa = 0, equals −(ga + 2)(Ta + ma)/(Ta(Ta + 2ma)). -/
theorem deriv_log_modulation_factor_at_zero_shift (ma Ta ga : ℝ) (hma : 0 < ma) (hTa : 0 < Ta) (hga : 0 < ga)
    (hne : (Ta + 0) * (Ta + 0 + 2 * ma) ≠ 0) :
    deriv (fun Fa ↦ (ga + 2) / 2 * log (Ta * (Ta + 2 * ma) / ((Ta + Fa) * (Ta + Fa + 2 * ma)))) 0 = (-(ga + 2)) * (Ta + ma) / (Ta * (Ta + 2 * ma)) := by
  have hder : HasDerivAt (fun Fa ↦ (ga + 2) / 2 * log (Ta * (Ta + 2 * ma) / ((Ta + Fa) * (Ta + Fa + 2 * ma)))) _ 0 :=
    (((hasDerivAt_const _ (Ta * (Ta + 2 * ma))).fun_div (((hasDerivAt_id' _).const_add Ta).fun_mul (((hasDerivAt_id' _).const_add Ta).add_const (2 * ma))) (by positivity)).log (by positivity)).const_mul ((ga + 2) / 2)
  rw [hder.deriv]
  field_simp
  ring

end ForceFieldModulationOfCosmicRays
